import Mathlib

/-!
# Front resistance of a two-layer contact

A metal at zero potential lies on layer 1, which lies on layer 2. Current I enters through layer 2 at the front edge x = 0 and leaves through the metal. The layers are uniform sheets with sheet resistances R₁ and R₂. The metal/layer 1 and layer 1/layer 2 interfaces are ohmic, with specific resistivities ρa and ρb. Layer 1 carries no lateral current at the front edge, and neither layer does at the far end. The contact has width W and length ell.

The symbol g is ρb/R₂, and c2 is its inverse. The inverse lengths p < q are the positive square roots of the two solutions z of z² − (R₁/ρa + R₁/ρb + R₂/ρb)z + R₁R₂/(ρaρb) = 0. The weight w2 = (q² − c2)/(q² − p²) belongs to the p term of the layer 2 potential, and 1 − w2 to the q term.
-/

open Real

namespace FrontResistanceOfATwoLayer

/-- For a contact of length ell, the potential of layer 2 divided by R₂I/W has the slope −1 with respect to x at the front edge x = 0. -/
theorem layer_two_potential_slope_at_front_edge (p q g ell : ℝ) (hp : 0 < p) (hq : 0 < q) (hg : 0 < g) (hell : 0 < ell)
    (hne : q ^ 2 - p ^ 2 ≠ 0) :
    deriv (fun x ↦ (q ^ 2 - 1 / g) / (q ^ 2 - p ^ 2) * cosh (p * (ell - x)) / (p * sinh (p * ell)) + (1 - (q ^ 2 - 1 / g) / (q ^ 2 - p ^ 2)) * cosh (q * (ell - x)) / (q * sinh (q * ell))) 0 = -1 := by
  have hder : HasDerivAt (fun x ↦ (q ^ 2 - 1 / g) / (q ^ 2 - p ^ 2) * cosh (p * (ell - x)) / (p * sinh (p * ell)) + (1 - (q ^ 2 - 1 / g) / (q ^ 2 - p ^ 2)) * cosh (q * (ell - x)) / (q * sinh (q * ell))) _ 0 :=
    (((((hasDerivAt_id' _).const_sub ell).const_mul p).cosh.const_mul ((q ^ 2 - 1 / g) / (q ^ 2 - p ^ 2))).div_const (p * sinh (p * ell))).fun_add (((((hasDerivAt_id' _).const_sub ell).const_mul q).cosh.const_mul (1 - (q ^ 2 - 1 / g) / (q ^ 2 - p ^ 2))).div_const (q * sinh (q * ell)))
  rw [hder.deriv]
  field_simp
  ring

/-- The weighted sum w2/p + (1 − w2)/q, which is the front resistance of the long contact multiplied by W/R₂, equals (g(p² + pq + q²) − 1)/(gpq(p + q)). -/
theorem long_contact_front_resistance_closed_form (p q g c2 w2 : ℝ) (hp : 0 < p) (hq : 0 < q) (hg : 0 < g) (hne : q ^ 2 - p ^ 2 ≠ 0)
    (ec2 : c2 = 1 / g) (ew2 : w2 = (q ^ 2 - c2) / (q ^ 2 - p ^ 2)) :
    w2 / p + (1 - w2) / q = (g * (p ^ 2 + p * q + q ^ 2) - 1) / (g * p * q * (p + q)) := by
  subst ew2 ec2
  field_simp
  ring

end FrontResistanceOfATwoLayer
